import Mathlib

/-!
# Trench etching down to a buried insulator: landing-time difference and depth

Long trenches with vertical walls are etched through a silicon layer of thickness d down to a buried insulator. All start together at depth zero. In a trench of width w, the depth z grows at the cycle-averaged rate dz/dt = r/(1 + z/(w·A)) while silicon remains at the bottom. Here r is the rate at zero depth, and A is the aspect ratio (depth over width) at which the rate has fallen to r/2.

A wide trench, of width v, reaches the insulator before a narrow one, and its foot is exposed at least until the narrow one lands. The longest tolerated exposure is q, and wmin is the smallest width of the narrow trench for which the difference between the two landing times does not exceed q.
-/

open Real

namespace TrenchEtchingDownToABuried

/-- For a narrow trench of width wmin and a wide trench of width v, the formula for the difference between the landing times gives exactly the tolerated exposure q. -/
theorem landing_time_difference_at_wmin_eq_tolerated_exposure (v A r d q wmin : ℝ) (hv : 0 < v) (hA : 0 < A) (hr : 0 < r) (hd : 0 < d) (hq : 0 < q)
    (ewmin : wmin = 1 / (1 / v + 2 * A * r * q / d ^ 2)) :
    d ^ 2 / (2 * A * r) * (1 / wmin - 1 / v) = q := by
  subst ewmin
  field_simp
  ring

/-- The depth formula z(t) = w·A·(√(1 + 2·r·t/(w·A)) − 1) gives depth zero at time t = 0. -/
theorem trench_depth_formula_at_time_zero (w A r : ℝ) (hw : 0 < w) (hA : 0 < A) (hr : 0 < r) :
    w * A * (√(1 + 2 * r * 0 / (w * A)) - 1) = 0 := by
  norm_num

end TrenchEtchingDownToABuried
